import Mathlib

/-!
# Two algebraic steps for the resonance of a gas bubble with surface tension

A spherical gas bubble of equilibrium radius Rz performs small radial oscillations in an unbounded, inviscid liquid of density ρ, static pressure pz and constant surface tension sg. It holds a fixed amount of gas with polytropic exponent kap and equilibrium pressure pz + 2·sg/Rz. Its natural angular frequency ω₀ obeys ω₀² = Ks/(ρ·Rz²), where the pressure Ks = 3·kap·(pz + 2·sg/Rz) − 2·sg/Rz measures the bubble's stiffness.

The resonance radius is the Rz at which ω₀ equals the angular frequency ω of a driving sound field. Without surface tension it is the Minnaert radius R_M = √(3·kap·pz/ρ)/ω. The dimensionless parameter ss is R_c/R_M, with the length R_c = 2·sg·(3·kap − 1)/(3·kap·pz). The ratio y of the resonance radius to R_M satisfies y³ − y = ss. These physical relations are background; the theorems prove two algebraic identities.
-/

open Real

namespace TwoAlgebraicStepsForTheResonance

/-- The stiffness pressure Ks = 3·kap·(pz + 2·sg/Rz) − 2·sg/Rz equals the static-pressure term 3·kap·pz plus (3·kap − 1) times the Laplace pressure 2·sg/Rz. -/
theorem stiffness_splits_into_static_pressure_and_surface_tension_terms (Rz sg pz kap Ks : ℝ) (hRz : 0 < Rz) (hsg : 0 < sg) (hpz : 0 < pz) (hkap : 0 < kap)
    (eKs : Ks = 3 * kap * (pz + 2 * sg / Rz) - 2 * sg / Rz) :
    Ks = 3 * kap * pz + (3 * kap - 1) * 2 * sg / Rz := by
  subst eKs
  ring

/-- For ss > 0, at the trial radius ratio y = 1 + ss/2, the left side of the resonance equation y³ − y = ss exceeds ss by exactly 3·ss²/4 + ss³/8. -/
theorem resonance_cubic_excess_at_one_plus_half_ss (ss : ℝ) (hss : 0 < ss) :
    (1 + ss / 2) ^ 3 - (1 + ss / 2) - ss = 3 * ss ^ 2 / 4 + ss ^ 3 / 8 := by
  ring

end TwoAlgebraicStepsForTheResonance
